import Mathlib

/-!
# Plasma slab with free-falling ions: derivatives for the sheath, the field's work and the particle balance

A steady plasma slab lies between absorbing walls. Ions, created at rest by ionization, form a cold collisionless fluid; electrons obey the Boltzmann relation at temperature Tₑ. M is the ion fluid speed divided by the Bohm speed √(k_B·Tₑ/mᵢ), and Ms is its value at the sheath edge.

In the thin, source-free sheath, ch = e(φₛ − φ)/(k_B·Tₑ) is the scaled drop of the potential φ from its edge value φₛ. The ion and electron densities there, divided by the edge density, are 1/√(1 + 2·ch/Ms²) and exp(−ch).

Within the quasineutral plasma, from midplane (M = 0) to sheath edge (M = 1), the field does the work 4k_B·Tₑ·∫₀¹ M²/(1 + M²)² dM per outgoing ion.

For a model ionization rate coefficient K₀·exp(−y), with constants K₀ and Eₐ and y = Eₐ/(k_B·Tₑ) > 1/2, particle balance fixes the value of √y·exp(−y).
-/

open Real

namespace PlasmaSlabWithFreeFallingIons

/-- For ch > 0 and Ms > 0, the derivative of Ms²·(√(1 + 2·ch/Ms²) − 1) + exp(−ch) − 1 with respect to ch is 1/√(1 + 2·ch/Ms²) − exp(−ch). This is the ion density minus the electron density in the sheath, in units of the edge density. -/
theorem sheath_first_integral_deriv_eq_density_difference (ch Ms : ℝ) (hch : 0 < ch) (hMs : 0 < Ms) :
    deriv (fun ch ↦ Ms ^ 2 * (√(1 + 2 * ch / Ms ^ 2) - 1) + exp (-ch) - 1) ch = 1 / √(1 + 2 * ch / Ms ^ 2) - exp (-ch) := by
  have hder : HasDerivAt (fun ch ↦ Ms ^ 2 * (√(1 + 2 * ch / Ms ^ 2) - 1) + exp (-ch) - 1) _ ch :=
    ((((((((hasDerivAt_id' _).const_mul 2).div_const (Ms ^ 2)).const_add 1).sqrt (by positivity)).sub_const 1).const_mul (Ms ^ 2)).fun_add (hasDerivAt_id' _).fun_neg.exp).sub_const 1
  rw [hder.deriv]
  field_simp
  ring

/-- For M > 0, the derivative of (arctan M − M/(1 + M²))/2 with respect to M is M²/(1 + M²)², the integrand in the field's work per outgoing ion between the midplane and the sheath edge. -/
theorem quasineutral_work_integrand_antiderivative (M : ℝ) (hM : 0 < M) :
    deriv (fun M ↦ (arctan M - M / (1 + M ^ 2)) / 2) M = M ^ 2 / (1 + M ^ 2) ^ 2 := by
  have hder : HasDerivAt (fun M ↦ (arctan M - M / (1 + M ^ 2)) / 2) _ M :=
    ((hasDerivAt_id' _).arctan.fun_sub ((hasDerivAt_id' _).fun_div (((hasDerivAt_id' _).fun_pow 2).const_add 1) (by positivity))).div_const 2
  rw [hder.deriv]
  field_simp
  ring

/-- For y > 0, the derivative of the particle-balance function √y·exp(−y) with respect to y is (1/2 − y)·exp(−y)/√y. -/
theorem deriv_particle_balance_function (y : ℝ) (hy : 0 < y) :
    deriv (fun y ↦ √y * exp (-y)) y = (1 / 2 - y) * exp (-y) / √y := by
  have hder : HasDerivAt (fun y ↦ √y * exp (-y)) _ y :=
    ((hasDerivAt_id' _).sqrt (by positivity)).fun_mul (hasDerivAt_id' _).fun_neg.exp
  rw [hder.deriv]
  field_simp
  rw [Real.sq_sqrt (by positivity)]
  ring

end PlasmaSlabWithFreeFallingIons
